import Mathlib

/-!
# Bending energy of a hydrogen blister under a clamped film

Hydrogen gas lifts a thin elastic film off a rigid base over a circle of radius a. The film is clamped at the edge, has no residual stress, and has a vacuum above it. Its deflection at distance r from the centre is taken as q(1 − r²/a²)², small compared with the film thickness, so stretching is neglected. Here q is the height at the centre and D the bending stiffness of the film. The bending energy is then 32πDq²/(3a²), and the volume under the film is πa²q/3.

Two cases occur. With the gas pressure p held constant, the height is qs = pa⁴/(64D). With a fixed amount of trapped ideal gas at constant temperature, the height is qn = a√(3n/(64πD)), where n is the number of molecules times the Boltzmann constant times the temperature.
-/

open Real

namespace BendingEnergyOfAHydrogenBlister

/-- At the height qs, the derivative of the bending energy with respect to height at fixed radius equals πpa²/3, the pressure times the volume gained per unit height. -/
theorem bending_energy_deriv_at_constant_pressure_height (a D p qs : ℝ) (ha : 0 < a) (hD : 0 < D) (hp : 0 < p) (eqs : qs = p * a ^ 4 / (64 * D)) :
    deriv (fun q ↦ 32 * π * D * q ^ 2 / (3 * a ^ 2)) qs = π * p * a ^ 2 / 3 := by
  subst eqs
  have hder : HasDerivAt (fun q ↦ 32 * π * D * q ^ 2 / (3 * a ^ 2)) _ (p * a ^ 4 / (64 * D)) :=
    (((hasDerivAt_id' _).fun_pow 2).const_mul (32 * π * D)).div_const (3 * a ^ 2)
  rw [hder.deriv]
  grind

/-- At the height qs, the bending energy minus the pressure times the blister volume equals −πp²a⁶/(384D). -/
theorem mechanical_energy_at_constant_pressure_height (a D p qs : ℝ) (ha : 0 < a) (hD : 0 < D) (hp : 0 < p) (eqs : qs = p * a ^ 4 / (64 * D)) :
    32 * π * D * qs ^ 2 / (3 * a ^ 2) - π * p * a ^ 2 * qs / 3 = (-π) * p ^ 2 * a ^ 6 / (384 * D) := by
  subst eqs
  field_simp
  ring

/-- At the height qn, the derivative of the bending energy with respect to height at fixed radius equals n/qn, the trapped gas's pressure times the volume gained per unit height. -/
theorem bending_energy_deriv_at_trapped_gas_height (a D n qn : ℝ) (ha : 0 < a) (hD : 0 < D) (hn : 0 < n)
    (eqn : qn = a * √(3 * n / (64 * π * D))) :
    deriv (fun q ↦ 32 * π * D * q ^ 2 / (3 * a ^ 2)) qn = n / qn := by
  subst eqn
  have hder : HasDerivAt (fun q ↦ 32 * π * D * q ^ 2 / (3 * a ^ 2)) _ (a * √(3 * n / (64 * π * D))) :=
    (((hasDerivAt_id' _).fun_pow 2).const_mul (32 * π * D)).div_const (3 * a ^ 2)
  rw [hder.deriv]
  grind

end BendingEnergyOfAHydrogenBlister
